import Mathlib

/-!
# Ambipolar diffusion and Shockley–Read–Hall lifetime in an n-type semiconductor

Electrons and holes move along x in a uniformly doped, isothermal, nondegenerate n-type semiconductor. Their densities are n and p, and quasi-neutrality gives n = p + N, with N the net density of ionized donors. Dn and Dp are the diffusion coefficients of electrons and holes, V = kT/q is the thermal voltage, and the Einstein relations give the mobilities Dn/V and Dp/V. j is the total current density divided by the elementary charge q, g = ∂p/∂x = ∂n/∂x, and both are taken positive. Ef is the electric field, Da the ambipolar diffusion coefficient, and Du this coefficient written in terms of the injection level u = p/N.

For recombination through a single trap level, n0 and p0 are the equilibrium electron and hole densities, and y is the excess density of each carrier. n1 and p1 are the electron and hole densities with the Fermi level at the trap level, tn and tp the capture time constants of electrons and holes, and Us the net Shockley–Read–Hall rate.
-/

open Real

namespace AmbipolarDiffusionAndShockleyReadHall

/-- The hole current density divided by q, written as drift in the field Ef plus diffusion, equals the fraction Dp·p/(Dn·n + Dp·p) of j minus Da·g. -/
theorem hole_current_eq_share_of_total_sub_ambipolar_diffusion (V N p j g Dn Dp n Da Ef : ℝ) (hV : 0 < V) (hN : 0 < N) (hp : 0 < p) (hj : 0 < j)
    (hg : 0 < g) (hDn : 0 < Dn) (hDp : 0 < Dp) (en : n = p + N)
    (eDa : Da = (n + p) / (n / Dp + p / Dn))
    (eEf : Ef = (j - (Dn - Dp) * g) * V / (Dn * n + Dp * p)) :
    Dp / V * p * Ef - Dp * g = Dp * p / (Dn * n + Dp * p) * j - Da * g := by
  subst eEf eDa en
  field_simp
  ring

/-- The electron current density divided by q, written as drift in the field Ef plus diffusion, equals the fraction Dn·n/(Dn·n + Dp·p) of j plus Da·g. -/
theorem electron_current_eq_share_of_total_add_ambipolar_diffusion (V N p j g Dn Dp n Da Ef : ℝ) (hV : 0 < V) (hN : 0 < N) (hp : 0 < p) (hj : 0 < j)
    (hg : 0 < g) (hDn : 0 < Dn) (hDp : 0 < Dp) (en : n = p + N)
    (eDa : Da = (n + p) / (n / Dp + p / Dn))
    (eEf : Ef = (j - (Dn - Dp) * g) * V / (Dn * n + Dp * p)) :
    Dn / V * n * Ef + Dn * g = Dn * n / (Dn * n + Dp * p) * j + Da * g := by
  subst eEf eDa en
  field_simp
  ring

/-- For hole density u·N and electron density u·N + N, the ambipolar diffusion coefficient (n + p)/(n/Dp + p/Dn) equals Dn·Dp·(1 + 2u)/(Dn·(1 + u) + Dp·u). -/
theorem ambipolar_coefficient_in_terms_of_injection_level (u N Dn Dp Du : ℝ) (hu : 0 < u) (hN : 0 < N) (hDn : 0 < Dn) (hDp : 0 < Dp)
    (eDu : Du = Dn * Dp * (1 + 2 * u) / (Dn * (1 + u) + Dp * u)) :
    (u * N + N + u * N) / ((u * N + N) / Dp + u * N / Dn) = Du := by
  subst eDu
  field_simp
  ring

/-- One minus the ratio of Du to the harmonic mean 2·Dn·Dp/(Dn + Dp) of the two diffusion coefficients equals (Dn − Dp)/(2·(Dn + (Dn + Dp)·u)). -/
theorem one_sub_ambipolar_coefficient_div_harmonic_mean (u Dn Dp Du : ℝ) (hu : 0 < u) (hDn : 0 < Dn) (hDp : 0 < Dp)
    (eDu : Du = Dn * Dp * (1 + 2 * u) / (Dn * (1 + u) + Dp * u)) :
    1 - Du * (Dn + Dp) / (2 * Dn * Dp) = (Dn - Dp) / (2 * (Dn + (Dn + Dp) * u)) := by
  subst eDu
  field_simp
  ring

/-- The Shockley–Read–Hall lifetime y/Us equals the sum tp + tn of the capture time constants plus the term (tp·(n1 − p0) + tn·(p1 − n0))/(n0 + p0 + y). -/
theorem srh_lifetime_eq_sum_of_capture_times_add_correction (n0 p0 n1 p1 tn tp y Us : ℝ) (hn0 : 0 < n0) (hp0 : 0 < p0) (hn1 : 0 < n1) (hp1 : 0 < p1)
    (htn : 0 < tn) (htp : 0 < tp) (hy : 0 < y) (hne : Us ≠ 0)
    (eUs : Us = ((n0 + y) * (p0 + y) - n0 * p0) / (tp * (n0 + y + n1) + tn * (p0 + y + p1))) :
    y / Us = tp + tn + (tp * (n1 - p0) + tn * (p1 - n0)) / (n0 + p0 + y) := by
  subst eUs
  grind

end AmbipolarDiffusionAndShockleyReadHall
